import Mathlib

/-!
# Radiation shields between two parallel gray plates

Two large parallel plates, one hot and one cold, exchange heat by radiation across a vacuum, with N identical thin shields between them. All surfaces are opaque, gray and diffuse, each shield has a single temperature, and the state is steady. The emissivities are a for the hot plate, b for the cold plate and s for both faces of each shield.

The net flux per unit area is the difference of σT⁴ divided by a denominator. For two facing surfaces with emissivities ε and ε′ and nothing between them, the denominator is 1/ε + 1/ε′ − 1; w is its value for the two plates without shields. Each shield adds 2/s − 1. A miscount that includes the surface resistance (1 − s)/s of only one face per shield adds 1/s instead.

The mean of the two plate temperatures is t, and d is the hot temperature minus the cold one.
-/

open Real

namespace RadiationShieldsBetweenTwoParallelGray

/-- The denominators of all the gaps between the plates add up to the denominator without shields plus 2/s − 1 for each of the N shields. -/
theorem sum_of_gap_denominators_with_shields (a b s N : ℝ) (ha : 0 < a) (hb : 0 < b) (hs : 0 < s) (hN : 0 < N) :
    1 / a + 1 / s - 1 + (N - 1) * (2 / s - 1) + (1 / s + 1 / b - 1) = 1 / a + 1 / b - 1 + N * (2 / s - 1) := by
  ring

/-- The difference of the fourth powers of the two plate temperatures equals 4t³d times the factor 1 + (d/(2t))². -/
theorem fourth_power_difference_about_mean_temperature (t d : ℝ) (ht : 0 < t) (hd : 0 < d) :
    (t + d / 2) ^ 4 - (t - d / 2) ^ 4 = 4 * t ^ 3 * d * (1 + (d / (2 * t)) ^ 2) := by
  field_simp
  ring

/-- If the plates also have emissivity s, the miscount gives (2 − s)/(N + 2 − s) for the ratio of the flux with N shields to the flux without shields. -/
theorem miscounted_flux_ratio_for_equal_emissivities (s N : ℝ) (hs : 0 < s) (hN : 0 < N) (hne : 2 / s - 1 + N / s ≠ 0) (hne1 : N + 2 - s ≠ 0) :
    (2 / s - 1) / (2 / s - 1 + N / s) = (2 - s) / (N + 2 - s) := by
  grind

/-- The flux from the miscount divided by the flux from the correct count, which is the correct denominator over the miscounted one, equals 1 + (1/s − 1)/(w/N + 1/s). -/
theorem ratio_of_miscounted_to_correct_flux (s w N : ℝ) (hs : 0 < s) (hw : 0 < w) (hN : 0 < N) :
    (w + N * (2 / s - 1)) / (w + N / s) = 1 + (1 / s - 1) / (w / N + 1 / s) := by
  field_simp
  ring

end RadiationShieldsBetweenTwoParallelGray
